import Mathlib

/-!
# Exchange parameters and canting angle of a kagome layer

Classical unit spins on a kagome layer (threefold axes along z, inversion at each site) have bond energy e0 + jj s₁·s₂ + D·(s₁×s₂), with bonds taken counterclockwise around a triangle. Here e0 is spin-independent, jj is the exchange constant and dz the z component of the antisymmetric exchange vector D. Umbrella states, canted by η out of the plane and turned by ψ from the outward radial directions, have energy per bond Msym − Asym cos2η − (Bp cosψ + Bl sinψ) sin2η. Wsym is the energy per bond of the planar state of reversed chirality. The expressions for Asym, Msym and Wsym in jj, dz and e0 are premises. For Bl = 0 and Asym, Bp > 0, the lowest umbrella state has canting angle arctan(b1/a1)/2, where a1 = Asym and b1 = Bp; a2 and b2 are changes of a1 and b1.
-/

open Real

namespace ExchangeParametersAndCantingAngleOf

/-- Given the expressions for the energy coefficients Asym, Msym and Wsym, the exchange constant jj equals Asym + (Msym − Wsym)/3, whatever the spin-independent energy e0. -/
theorem exchange_constant_from_energy_coefficients (dz jj e0 Asym Msym Wsym : ℝ) (eAsym : Asym = 3 / 4 * (jj - dz / √3))
    (eMsym : Msym = e0 + (jj + √3 * dz) / 4) (eWsym : Wsym = e0 - (jj + √3 * dz) / 2) :
    Asym + (Msym - Wsym) / 3 = jj := by
  subst eWsym eMsym eAsym
  grind

/-- Given the expressions for the energy coefficients Asym, Msym and Wsym, the z component dz of the antisymmetric exchange vector equals (Msym − Asym − Wsym)/√3, whatever the spin-independent energy e0. -/
theorem exchange_vector_z_component_from_energy_coefficients (dz jj e0 Asym Msym Wsym : ℝ) (eAsym : Asym = 3 / 4 * (jj - dz / √3))
    (eMsym : Msym = e0 + (jj + √3 * dz) / 4) (eWsym : Wsym = e0 - (jj + √3 * dz) / 2) :
    (Msym - Asym - Wsym) / √3 = dz := by
  subst eWsym eMsym eAsym
  grind

/-- For a1 ≠ 0, the first-order change of the canting angle arctan(b1/a1)/2 under changes a2 of a1 and b2 of b1 is (a1·b2 − b1·a2)/(2(a1² + b1²)). -/
theorem first_order_change_of_canting_angle (a1 a2 b1 b2 : ℝ) (hne : a1 ≠ 0) (hne1 : 2 * (a1 ^ 2 + b1 ^ 2) ≠ 0) :
    deriv (fun b1 ↦ arctan (b1 / a1) / 2) b1 * b2 + deriv (fun a1 ↦ arctan (b1 / a1) / 2) a1 * a2 = (a1 * b2 - b1 * a2) / (2 * (a1 ^ 2 + b1 ^ 2)) := by
  have hder1 : HasDerivAt (fun b1 ↦ arctan (b1 / a1) / 2) _ b1 :=
    ((hasDerivAt_id' _).div_const a1).arctan.div_const 2
  have hder2 : HasDerivAt (fun a1 ↦ arctan (b1 / a1) / 2) _ a1 :=
    ((hasDerivAt_const _ b1).fun_div (hasDerivAt_id' _) hne).arctan.div_const 2
  rw [hder1.deriv, hder2.deriv]
  field_simp
  ring

end ExchangeParametersAndCantingAngleOf
